import Mathlib

/-!
# Biaxial modulus and elastic energy of a coherent three-layer stack

Cubic layers with (001) interfaces form a flat, coherent stack: all share one in-plane lattice parameter x. Elasticity is linear, misfits are kept to first order, and each layer relaxes freely along the normal. For a layer with elastic constants p1 = C₁₁ and q1 = C₁₂, the biaxial modulus is M = C₁₁ + C₁₂ − 2C₁₂²/C₁₁, and the energy density at equal biaxial strain e is Me².

For three layers, b1, b2, b3 are the relaxed lattice parameters, and k1, k2, k3 are the stiffnesses, each the layer's biaxial modulus times its thickness. The total stiffness is kt = k1 + k2 + k3, and bm = (k1·b1 + k2·b2 + k3·b3)/kt is the stiffness-weighted mean lattice parameter. Layer i has strain (x − bᵢ)/aₛ, where aₛ is the substrate's lattice parameter, so Σ kᵢ(x − bᵢ)² is aₛ² times the stack's elastic energy per unit area.
-/

open Real

namespace BiaxialModulusAndElasticEnergyOf

/-- For positive C₁₁ and C₁₂, the biaxial modulus C₁₁ + C₁₂ − 2C₁₂²/C₁₁ equals (C₁₁ − C₁₂)(C₁₁ + 2C₁₂)/C₁₁. -/
theorem biaxial_modulus_factorization (p1 q1 : ℝ) (hp1 : 0 < p1) (hq1 : 0 < q1) :
    p1 + q1 - 2 * q1 ^ 2 / p1 = (p1 - q1) * (p1 + 2 * q1) / p1 := by
  field_simp
  ring

/-- For three layers with positive stiffnesses and lattice parameters, Σ kᵢ(x − bᵢ)², which is aₛ² times the elastic energy per unit area, equals kt·(x − bm)² plus a term independent of the in-plane lattice parameter x. That term is the sum of kᵢkⱼ(bᵢ − bⱼ)² over the three pairs of layers, divided by kt. -/
theorem three_layer_elastic_energy_decomposition (x k1 k2 k3 b1 b2 b3 kt bm : ℝ) (hk1 : 0 < k1) (hk2 : 0 < k2) (hk3 : 0 < k3)
    (hb1 : 0 < b1) (hb2 : 0 < b2) (hb3 : 0 < b3) (ekt : kt = k1 + k2 + k3)
    (ebm : bm = (k1 * b1 + k2 * b2 + k3 * b3) / kt) :
    k1 * (x - b1) ^ 2 + k2 * (x - b2) ^ 2 + k3 * (x - b3) ^ 2 = kt * (x - bm) ^ 2 + (k1 * k2 * (b1 - b2) ^ 2 + k1 * k3 * (b1 - b3) ^ 2 + k2 * k3 * (b2 - b3) ^ 2) / kt := by
  subst ebm ekt
  field_simp
  ring

end BiaxialModulusAndElasticEnergyOf
